import Mathlib

/-!
# Void sizes in silicon from the widths of surface pits

A model silicon crystal contains randomly placed regular octahedral voids with {111} faces, cut by a (100) wafer surface into square openings. Let f(w) be the number of openings per unit area and unit edge length w, as cut. The number of voids per unit volume and unit edge length a is then taken from the section law n(a) = −f′(a)/√2. Cleaning is assumed to lengthen every opening edge by the same d and to preserve the number of pits. All widths are resolved, and the density recorded after cleaning is G·exp(−W/L) for edges W ≥ d and zero below, so f(w) = G·exp(−(w + d)/L). Here G is the prefactor of the recorded exponential, L its decay length, and N the total number of voids per unit volume. In the differentiated functions, a stands for the opening edge w.
-/

open Real

namespace VoidSizesInSiliconFromThe

/-- For openings as cut with density √2·N·exp(−w/L), the section law gives the void size density (N/L)·exp(−a/L). -/
theorem void_size_density_of_exponential_opening_density (a L N : ℝ) (ha : 0 < a) (hL : 0 < L) (hN : 0 < N) :
    (-deriv (fun a ↦ √2 * N * exp ((-a) / L)) a) / √2 = N / L * exp ((-a) / L) := by
  have hder : HasDerivAt (fun a ↦ √2 * N * exp ((-a) / L)) _ a :=
    ((hasDerivAt_id' _).fun_neg.div_const L).exp.const_mul (√2 * N)
  rw [hder.deriv]
  field_simp

/-- For the opening density G·exp(−(w + d)/L), which is the recorded exponential shifted back by the lengthening d, the section law gives the void size density G·exp(−(a + d)/L)/(√2·L). -/
theorem void_size_density_corrected_for_cleaning (a L G d : ℝ) (ha : 0 < a) (hL : 0 < L) (hG : 0 < G) (hd : 0 < d) :
    (-deriv (fun a ↦ G * exp ((-(a + d)) / L)) a) / √2 = G * exp ((-(a + d)) / L) / (√2 * L) := by
  have hder : HasDerivAt (fun a ↦ G * exp ((-(a + d)) / L)) _ a :=
    (((hasDerivAt_id' _).add_const d).fun_neg.div_const L).exp.const_mul G
  rw [hder.deriv]
  ring

end VoidSizesInSiliconFromThe
